import Mathlib

/-!
# Algebraic steps in bounding the Klein–Gordon spectrum in a Yukawa potential

A spin-0 particle with rest energy Ms = M and energy Es = E obeys the Klein–Gordon equation (E−V)²ψ = (c²p²+M²)ψ. The Yukawa potential is V = −għc·exp(−r/a)/r, with strength gs = g; a→∞ is its Coulomb limit. For normalised ψ and h² = c²⟨p²⟩+M², the form q(E) = h²−⟨(E−V)²⟩ has roots ⟨V⟩±√D, where D = h²−⟨V²⟩+⟨V⟩².

In the weight w = (1−sg)/x+k, used for Hardy's inequality, x is the radius r, sg a dimensionless parameter and k an inverse length. Elsewhere sg is γ, the larger root of γ(1−γ) = g², with g < 1/2. For trial functions ψ ∝ r^(s−1)·exp(−κr), with s > 1/2, ss is s and k is the energy ħcκ. For a bounded potential, v1 is ⟨V⟩, v2 is ⟨V²⟩ and v0 is the midpoint (sup V + inf V)/2.
-/

open Real

namespace AlgebraicStepsInBoundingTheKlein

/-- For positive x, k and sg, the radial weight w(x) = (1 − sg)/x + k satisfies w′ + 2w/x − w² = sg(1 − sg)/x² + 2·sg·k/x − k². -/
theorem hardy_weight_identity (x k sg : ℝ) (hx : 0 < x) (hk : 0 < k) (hsg : 0 < sg) :
    deriv (fun x ↦ (1 - sg) / x + k) x + 2 * ((1 - sg) / x + k) / x - ((1 - sg) / x + k) ^ 2 = sg * (1 - sg) / x ^ 2 + 2 * sg * k / x - k ^ 2 := by
  have hder : HasDerivAt (fun x ↦ (1 - sg) / x + k) _ x :=
    ((hasDerivAt_const _ (1 - sg)).fun_div (hasDerivAt_id' _) (by positivity)).add_const k
  rw [hder.deriv]
  ring

/-- The three terms of the trial function's c²⟨p²⟩, in units of (ħcκ)², add up to a single fraction: 2(s − 1)²/[s(2s − 1)] − 2(s − 1)/s + 1 = 1/(2s − 1). -/
theorem trial_kinetic_terms_sum (ss : ℝ) (hss : 0 < ss) (hne : ss * (2 * ss - 1) ≠ 0) (hne1 : 2 * ss - 1 ≠ 0) :
    2 * (ss - 1) ^ 2 / (ss * (2 * ss - 1)) - 2 * (ss - 1) / ss + 1 = 1 / (2 * ss - 1) := by
  field_simp
  ring

/-- With k = ħcκ, the trial function's Coulomb-limit expression ⟨V²⟩ = 2g²k²/[s(2s − 1)], divided by h² = k²/(2s − 1) + M², equals (2g²/s)/[1 + (2s − 1)M²/k²]. -/
theorem coulomb_trial_potential_square_ratio (k gs Ms ss : ℝ) (hk : 0 < k) (hgs : 0 < gs) (hMs : 0 < Ms) (hss : 0 < ss)
    (hne : k ^ 2 / (2 * ss - 1) + Ms ^ 2 ≠ 0) (hne1 : ss * (2 * ss - 1) ≠ 0)
    (hne2 : 2 * ss - 1 ≠ 0) (hne3 : 1 + (2 * ss - 1) * Ms ^ 2 / k ^ 2 ≠ 0) :
    2 * gs ^ 2 * k ^ 2 / (ss * (2 * ss - 1)) / (k ^ 2 / (2 * ss - 1) + Ms ^ 2) = 2 * gs ^ 2 / ss / (1 + (2 * ss - 1) * Ms ^ 2 / k ^ 2) := by
  field_simp

/-- The expression M² − E² − g²E²/γ², which arises as a lower bound on q(E) at positive energy, equals M² − E²/γ when g² is written as γ(1 − γ). -/
theorem positive_energy_lower_bound_simplifies (Ms Es sg : ℝ) (hMs : 0 < Ms) (hEs : 0 < Es) (hsg : 0 < sg) :
    Ms ^ 2 - Es ^ 2 - sg * (1 - sg) * Es ^ 2 / sg ^ 2 = Ms ^ 2 - Es ^ 2 / sg := by
  field_simp
  ring

/-- The sum 1 + (1 − γ) + (1 − γ)²/γ equals 1/γ. This sum is the expression for D/M² in the Coulomb limit, for the trial function with s = γ and ħcκ = M√(1 − γ). -/
theorem coulomb_discriminant_terms_sum (sg : ℝ) (hsg : 0 < sg) :
    1 + (1 - sg) + (1 - sg) ^ 2 / sg = 1 / sg := by
  field_simp
  ring

/-- The variance ⟨V²⟩ − ⟨V⟩² is unchanged when the potential is shifted by the constant v0: it equals ⟨V²⟩ − 2·v0·⟨V⟩ + v0², the expanded mean square of V − v0, minus (⟨V⟩ − v0)². -/
theorem potential_variance_shift_invariant (v1 v0 v2 : ℝ) (hv2 : 0 < v2) :
    v2 - v1 ^ 2 = v2 - 2 * v0 * v1 + v0 ^ 2 - (v1 - v0) ^ 2 := by
  ring

end AlgebraicStepsInBoundingTheKlein
